import Mathlib

/-!
# Quasi-steady HF etching of a buried glass layer in a straight channel

HF etches a buried glass layer along a straight channel of constant cross-section, closed by a flat glass front. The liquid is assumed to store no etchant and to carry it by diffusion alone, with constant diffusivity d. The HF concentration is b at the mouth and s at the front, a distance w away, so the flux per area is d(b − s)/w. This flux equals the second-order consumption at the front, with rate constant g.

When the front concentration is used as a variable, it is written c. The flux balance then gives the channel length L(c) = d(b − c)/(g c²). Removing unit volume of glass consumes n moles of HF, so n dL/dt = g c², and the etch time t obeys dt/dc = n (dL/dc)/(g c²). The quantities b, s, c, d, w, g and n are all positive.
-/

open Real

namespace QuasiSteadyHfEtchingOfA

/-- With the concentration (b + s)/2 at the midpoint, the diffusive flux from the mouth to the midpoint, over the length w/2, equals the whole-channel flux d(b − s)/w. -/
theorem mouth_half_flux_eq_channel_flux (b s d w : ℝ) (hb : 0 < b) (hs : 0 < s) (hd : 0 < d) (hw : 0 < w) :
    d * (b - (b + s) / 2) / (w / 2) = d * (b - s) / w := by
  ring

/-- With the concentration (b + s)/2 at the midpoint, the diffusive flux from the midpoint to the front, over the length w/2, equals the whole-channel flux d(b − s)/w. -/
theorem front_half_flux_eq_channel_flux (b s d w : ℝ) (hb : 0 < b) (hs : 0 < s) (hd : 0 < d) (hw : 0 < w) :
    d * ((b + s) / 2 - s) / (w / 2) = d * (b - s) / w := by
  ring

/-- For the channel length L(c) = d(b − c)/(g c²), the expression n (dL/dc)/(g c²) for the derivative of the etch time with respect to the front concentration c equals (n d/g²)(1/c⁴ − 2b/c⁵). -/
theorem etch_time_derivative_wrt_front_concentration (c b d g n : ℝ) (hc : 0 < c) (hb : 0 < b) (hd : 0 < d) (hg : 0 < g) (hn : 0 < n) :
    n * deriv (fun c ↦ d * (b - c) / (g * c ^ 2)) c / (g * c ^ 2) = n * d / g ^ 2 * (1 / c ^ 4 - 2 * b / c ^ 5) := by
  have hder : HasDerivAt (fun c ↦ d * (b - c) / (g * c ^ 2)) _ c :=
    (((hasDerivAt_id' _).const_sub b).const_mul d).fun_div (((hasDerivAt_id' _).fun_pow 2).const_mul g) (by positivity)
  rw [hder.deriv]
  field_simp
  ring

end QuasiSteadyHfEtchingOfA
